import Mathlib

/-!
# Total particle flux in the free evaporation of a compound MX

A solid compound MX evaporates into vacuum as atoms M and molecules X₂. Every particle that strikes the surface would condense, and none that leaves returns. The chemical potentials of M and X atoms in the surface add up to g, the Gibbs energy of one formula unit. The variable y is the chemical potential of M, and th is k_B·T, the Boltzmann constant times the temperature. The particle fluxes per area and time are A·exp(y/th) for M and B·exp(2(g − y)/th) for X₂, where A and B do not depend on y. At fixed temperature and g, s is the ratio of the equilibrium vapour pressure of M that belongs to the surface to its value at equal losses of M and X atoms. The total particle flux divided by its minimum is then (2s + 1/s²)/3. All symbols are taken as positive.
-/

open Real

namespace TotalParticleFluxInTheFree

/-- The derivative of the total particle flux with respect to the chemical potential of M is the flux of M atoms minus twice the flux of X₂ molecules, divided by k_B·T. -/
theorem deriv_total_flux_eq_atomic_loss_difference_div_th (th A B y g : ℝ) (hth : 0 < th) (hA : 0 < A) (hB : 0 < B) (hy : 0 < y) (hg : 0 < g) :
    deriv (fun y ↦ A * exp (y / th) + B * exp (2 * (g - y) / th)) y = (A * exp (y / th) - 2 * B * exp (2 * (g - y) / th)) / th := by
  have hder : HasDerivAt (fun y ↦ A * exp (y / th) + B * exp (2 * (g - y) / th)) _ y :=
    (((hasDerivAt_id' _).div_const th).exp.const_mul A).fun_add (((((hasDerivAt_id' _).const_sub g).const_mul 2).div_const th).exp.const_mul B)
  rw [hder.deriv]
  ring

/-- The total particle flux relative to its minimum, (2s + 1/s²)/3, equals one plus the excess (s − 1)²(2s + 1)/(3s²). -/
theorem relative_total_flux_eq_one_add_excess (s : ℝ) (hs : 0 < s) :
    (2 * s + 1 / s ^ 2) / 3 = 1 + (s - 1) ^ 2 * (2 * s + 1) / (3 * s ^ 2) := by
  field_simp
  ring

end TotalParticleFluxInTheFree
